import Mathlib

/-!
# Singlet and triplet decay after a delta pulse: populations, quantum yields and lifetimes

Independent emitters, without stimulated emission or reverse intersystem crossing, are excited to the singlet S₁ by a delta pulse at t = 0. Decay is first order with positive rate constants: from S₁, kr (fluorescence), kic (internal conversion), kisc (intersystem crossing to the triplet T₁); from T₁, kp (phosphorescence), knr (nonradiative decay). The totals are kS = kr + kic + kisc and kT = kp + knr, the lifetimes tau = 1/kS and tauT = 1/kT. The S₁ and T₁ populations per absorbed photon at time t are gS and gT. PhiF, PhiIsc and PhiP are the quantum yields of fluorescence, intersystem crossing and phosphorescence.

A three-exponential emission decay has unnormalised amplitudes a1, a2, a3, decay times t1, t2, t3, amplitude sum asum, area area3, mean photon delay delay3 and amplitude-weighted lifetime taua = area3/asum.
-/

open Real

namespace SingletAndTripletDecayAfterA

/-- For t > 0, the singlet population gS = exp(−kS·t) satisfies the rate equation dgS/dt = −kS·gS. -/
theorem singlet_population_solves_rate_equation (t kr kic kisc kS gS : ℝ) (ht : 0 < t) (hkr : 0 < kr) (hkic : 0 < kic) (hkisc : 0 < kisc)
    (ekS : kS = kr + kic + kisc) (egS : gS = exp ((-kS) * t)) :
    deriv (fun t ↦ exp ((-(kr + kic + kisc)) * t)) t = (-kS) * gS := by
  subst egS ekS
  have hder : HasDerivAt (fun t ↦ exp ((-(kr + kic + kisc)) * t)) _ t :=
    ((hasDerivAt_id' _).const_mul (-(kr + kic + kisc))).exp
  rw [hder.deriv]
  ring

/-- For t > 0 and kS ≠ kT, the triplet population gT = kisc·(exp(−kT·t) − exp(−kS·t))/(kS − kT) satisfies the rate equation dgT/dt = kisc·gS − kT·gT, with gS = exp(−kS·t). -/
theorem triplet_population_solves_rate_equation (t kr kic kisc kp knr kS gS kT gT : ℝ) (ht : 0 < t) (hkr : 0 < kr) (hkic : 0 < kic)
    (hkisc : 0 < kisc) (hkp : 0 < kp) (hknr : 0 < knr) (hne : kS - kT ≠ 0)
    (hne1 : kr + kic + kisc - (kp + knr) ≠ 0) (ekS : kS = kr + kic + kisc)
    (egS : gS = exp ((-kS) * t)) (ekT : kT = kp + knr)
    (egT : gT = kisc * (exp ((-kT) * t) - exp ((-kS) * t)) / (kS - kT)) :
    deriv (fun t ↦ kisc * (exp ((-(kp + knr)) * t) - exp ((-(kr + kic + kisc)) * t)) / (kr + kic + kisc - (kp + knr))) t = kisc * gS - kT * gT := by
  subst egT ekT egS ekS
  have hder : HasDerivAt (fun t ↦ kisc * (exp ((-(kp + knr)) * t) - exp ((-(kr + kic + kisc)) * t)) / (kr + kic + kisc - (kp + knr))) _ t :=
    ((((hasDerivAt_id' _).const_mul (-(kp + knr))).exp.fun_sub ((hasDerivAt_id' _).const_mul (-(kr + kic + kisc))).exp).const_mul kisc).div_const (kr + kic + kisc - (kp + knr))
  rw [hder.deriv]
  field_simp
  ring

/-- For kS ≠ kT, the two-exponential expression for the triplet population vanishes at t = 0. -/
theorem triplet_population_initially_zero (kr kic kisc kp knr : ℝ) (hkr : 0 < kr) (hkic : 0 < kic) (hkisc : 0 < kisc)
    (hkp : 0 < kp) (hknr : 0 < knr) (hne : kr + kic + kisc - (kp + knr) ≠ 0) :
    kisc * (exp ((-(kp + knr)) * 0) - exp ((-(kr + kic + kisc)) * 0)) / (kr + kic + kisc - (kp + knr)) = 0 := by
  ring

/-- The yields of fluorescence (PhiF = kr·tau), internal conversion (kic·tau), phosphorescence (PhiP = PhiIsc·kp·tauT) and nonradiative triplet decay (PhiIsc·knr·tauT) sum to one, where PhiIsc = kisc·tau. -/
theorem yields_of_four_return_routes_sum_to_one (kr kic kisc kp knr kS tau PhiF PhiIsc kT tauT PhiP : ℝ) (hkr : 0 < kr) (hkic : 0 < kic)
    (hkisc : 0 < kisc) (hkp : 0 < kp) (hknr : 0 < knr) (ekS : kS = kr + kic + kisc)
    (etau : tau = 1 / kS) (ePhiF : PhiF = kr * tau) (ePhiIsc : PhiIsc = kisc * tau)
    (ekT : kT = kp + knr) (etauT : tauT = 1 / kT) (ePhiP : PhiP = PhiIsc * kp * tauT) :
    PhiF + kic * tau + PhiP + PhiIsc * knr * tauT = 1 := by
  subst ePhiP etauT ekT ePhiIsc ePhiF etau ekS
  field_simp
  ring

/-- The total nonradiative rate constant of the singlet, kic + kisc, equals (1 − PhiF)/tau, where PhiF = kr·tau is the fluorescence yield. -/
theorem singlet_nonradiative_rate_from_yield_and_lifetime (kr kic kisc kS tau PhiF : ℝ) (hkr : 0 < kr) (hkic : 0 < kic) (hkisc : 0 < kisc)
    (ekS : kS = kr + kic + kisc) (etau : tau = 1 / kS) (ePhiF : PhiF = kr * tau) :
    (1 - PhiF) / tau = kic + kisc := by
  subst ePhiF etau ekS
  field_simp
  ring

/-- For a three-exponential decay with positive amplitudes and decay times, the mean photon delay minus the amplitude-weighted lifetime taua equals the amplitude-weighted variance of the decay times divided by taua. -/
theorem mean_delay_excess_eq_lifetime_variance_over_mean (a1 a2 a3 t1 t2 t3 asum area3 delay3 taua : ℝ) (ha1 : 0 < a1) (ha2 : 0 < a2)
    (ha3 : 0 < a3) (ht1 : 0 < t1) (ht2 : 0 < t2) (ht3 : 0 < t3) (easum : asum = a1 + a2 + a3)
    (earea3 : area3 = a1 * t1 + a2 * t2 + a3 * t3)
    (edelay3 : delay3 = (a1 * t1 ^ 2 + a2 * t2 ^ 2 + a3 * t3 ^ 2) / area3)
    (etaua : taua = area3 / asum) :
    delay3 - taua = (a1 * (t1 - taua) ^ 2 + a2 * (t2 - taua) ^ 2 + a3 * (t3 - taua) ^ 2) / (asum * taua) := by
  subst etaua edelay3 earea3 easum
  field_simp
  ring

/-- For distinct singlet and triplet lifetimes, the amplitude kp·kisc/(kS − kT) of the exp(−kT·t) component of the phosphorescence equals kp·kisc·tau·tauT/(tauT − tau). -/
theorem phosphorescence_amplitude_in_terms_of_lifetimes (kr kic kisc kp knr kS kT tau tauT : ℝ) (hkr : 0 < kr) (hkic : 0 < kic)
    (hkisc : 0 < kisc) (hkp : 0 < kp) (hknr : 0 < knr) (hne : kS - kT ≠ 0)
    (hne1 : tauT - tau ≠ 0) (ekS : kS = kr + kic + kisc) (ekT : kT = kp + knr)
    (etau : tau = 1 / kS) (etauT : tauT = 1 / kT) :
    kp * kisc / (kS - kT) = kp * kisc * tau * tauT / (tauT - tau) := by
  subst etauT etau ekT ekS
  field_simp

end SingletAndTripletDecayAfterA
